import Mathlib

/-!
# Error factor and parameter sensitivities of a device-circuit iteration

A device solver and a circuit solver alternate on a linearised MOSFET gate, both using backward Euler with step dt. The gate block has shunt conductance Gs and capacitance Cs. A source Vs drives it through resistance Rs, with stray capacitance Ls at the gate node. Voltages are deviations from the bias: vo is the accepted old value, v the present iterate, vnext and vnext2 the next two. The circuit solver holds the device current idev fixed. Successive updates have the ratio −rs; ws is the accepted fraction of a change under relaxation.

The measured magnitudes of this ratio are p1 and p2 at steps x1 and x2, and gs = Rs·Gs in the static case. They determine bS = Rs·Ls, aS = Rs·Cs, the capacitance ratio kS = aS/bS and the threshold step (aS − bS)/(1 − gs), where the magnitude is one.
-/

open Real

namespace ErrorFactorAndParameterSensitivitiesOf

/-- The derivative of the circuit solver's next voltage with respect to the present iterate v is −rs. -/
theorem deriv_next_voltage_eq_neg_ratio (dt v vo Vs Gs Cs Ls Rs rs : ℝ) (hdt : 0 < dt) (hv : 0 < v) (hvo : 0 < vo) (hVs : 0 < Vs)
    (hGs : 0 < Gs) (hCs : 0 < Cs) (hLs : 0 < Ls) (hRs : 0 < Rs)
    (ers : rs = Rs * (Gs * dt + Cs) / (dt + Rs * Ls)) :
    deriv (fun v ↦ (Vs / Rs + Ls * vo / dt - (Gs * v + Cs * (v - vo) / dt)) / (1 / Rs + Ls / dt)) v = -rs := by
  subst ers
  have hder : HasDerivAt (fun v ↦ (Vs / Rs + Ls * vo / dt - (Gs * v + Cs * (v - vo) / dt)) / (1 / Rs + Ls / dt)) _ v :=
    ((((hasDerivAt_id' _).const_mul Gs).fun_add ((((hasDerivAt_id' _).sub_const vo).const_mul Cs).div_const dt)).const_sub (Vs / Rs + Ls * vo / dt)).div_const (1 / Rs + Ls / dt)
  rw [hder.deriv]
  field_simp

/-- Each voltage update is −rs times the update of the sweep before it. -/
theorem next_update_eq_neg_ratio_mul_update (dt v vo Vs Gs Cs Ls Rs rs idev vnext vnext2 : ℝ) (hdt : 0 < dt) (hv : 0 < v)
    (hvo : 0 < vo) (hVs : 0 < Vs) (hGs : 0 < Gs) (hCs : 0 < Cs) (hLs : 0 < Ls) (hRs : 0 < Rs)
    (ers : rs = Rs * (Gs * dt + Cs) / (dt + Rs * Ls))
    (eidev : idev = Gs * v + Cs * (v - vo) / dt)
    (evnext : vnext = (Vs / Rs + Ls * vo / dt - idev) / (1 / Rs + Ls / dt))
    (evnext2 : vnext2 = (Vs / Rs + Ls * vo / dt - (Gs * vnext + Cs * (vnext - vo) / dt)) / (1 / Rs + Ls / dt)) :
    vnext2 - vnext = (-rs) * (vnext - v) := by
  subst evnext2 evnext eidev ers
  field_simp
  ring

/-- The inferred time constant bS of the stray capacitance changes with the first measured ratio p1 at the rate −(x1 + bS)/(p1 − p2). -/
theorem deriv_stray_time_constant_wrt_first_ratio (p1 p2 x1 x2 gs bS : ℝ) (hp1 : 0 < p1) (hp2 : 0 < p2) (hx1 : 0 < x1) (hx2 : 0 < x2)
    (hgs : 0 < gs) (hne : p1 - p2 ≠ 0)
    (ebS : bS = ((p2 - gs) * x2 - (p1 - gs) * x1) / (p1 - p2)) :
    deriv (fun p1 ↦ ((p2 - gs) * x2 - (p1 - gs) * x1) / (p1 - p2)) p1 = (-(x1 + bS)) / (p1 - p2) := by
  subst ebS
  have hder : HasDerivAt (fun p1 ↦ ((p2 - gs) * x2 - (p1 - gs) * x1) / (p1 - p2)) _ p1 :=
    ((((hasDerivAt_id' _).sub_const gs).mul_const x1).const_sub ((p2 - gs) * x2)).fun_div ((hasDerivAt_id' _).sub_const p2) hne
  rw [hder.deriv]
  field_simp
  ring

/-- The inferred time constant bS of the stray capacitance changes with the second measured ratio p2 at the rate (x2 + bS)/(p1 − p2). -/
theorem deriv_stray_time_constant_wrt_second_ratio (p1 p2 x1 x2 gs bS : ℝ) (hp1 : 0 < p1) (hp2 : 0 < p2) (hx1 : 0 < x1) (hx2 : 0 < x2)
    (hgs : 0 < gs) (hne : p1 - p2 ≠ 0)
    (ebS : bS = ((p2 - gs) * x2 - (p1 - gs) * x1) / (p1 - p2)) :
    deriv (fun p2 ↦ ((p2 - gs) * x2 - (p1 - gs) * x1) / (p1 - p2)) p2 = (x2 + bS) / (p1 - p2) := by
  subst ebS
  have hder : HasDerivAt (fun p2 ↦ ((p2 - gs) * x2 - (p1 - gs) * x1) / (p1 - p2)) _ p2 :=
    ((((hasDerivAt_id' _).sub_const gs).mul_const x2).sub_const ((p1 - gs) * x1)).fun_div ((hasDerivAt_id' _).const_sub p1) hne
  rw [hder.deriv]
  field_simp
  ring

/-- The inferred time constant bS of the stray capacitance changes with the static ratio gs at the rate −(x2 − x1)/(p1 − p2). -/
theorem deriv_stray_time_constant_wrt_static_ratio (p1 p2 x1 x2 gs : ℝ) (hp1 : 0 < p1) (hp2 : 0 < p2) (hx1 : 0 < x1) (hx2 : 0 < x2)
    (hgs : 0 < gs) (hne : p1 - p2 ≠ 0) :
    deriv (fun gs ↦ ((p2 - gs) * x2 - (p1 - gs) * x1) / (p1 - p2)) gs = (-(x2 - x1)) / (p1 - p2) := by
  have hder : HasDerivAt (fun gs ↦ ((p2 - gs) * x2 - (p1 - gs) * x1) / (p1 - p2)) _ gs :=
    ((((hasDerivAt_id' _).const_sub p2).mul_const x2).fun_sub (((hasDerivAt_id' _).const_sub p1).mul_const x1)).div_const (p1 - p2)
  rw [hder.deriv]
  ring

/-- The inferred time constant aS of the gate capacitance changes with the first measured ratio p1 at the rate −p2·(x1 + bS)/(p1 − p2). -/
theorem deriv_gate_time_constant_wrt_first_ratio (p1 p2 x1 x2 gs bS : ℝ) (hp1 : 0 < p1) (hp2 : 0 < p2) (hx1 : 0 < x1) (hx2 : 0 < x2)
    (hgs : 0 < gs) (hne : p1 - p2 ≠ 0)
    (ebS : bS = ((p2 - gs) * x2 - (p1 - gs) * x1) / (p1 - p2)) :
    deriv (fun p1 ↦ p1 * (((p2 - gs) * x2 - (p1 - gs) * x1) / (p1 - p2)) + (p1 - gs) * x1) p1 = (-p2) * (x1 + bS) / (p1 - p2) := by
  subst ebS
  have hder : HasDerivAt (fun p1 ↦ p1 * (((p2 - gs) * x2 - (p1 - gs) * x1) / (p1 - p2)) + (p1 - gs) * x1) _ p1 :=
    ((hasDerivAt_id' _).fun_mul (((((hasDerivAt_id' _).sub_const gs).mul_const x1).const_sub ((p2 - gs) * x2)).fun_div ((hasDerivAt_id' _).sub_const p2) hne)).fun_add (((hasDerivAt_id' _).sub_const gs).mul_const x1)
  rw [hder.deriv]
  field_simp
  ring

/-- The inferred time constant aS of the gate capacitance changes with the second measured ratio p2 at the rate p1·(x2 + bS)/(p1 − p2). -/
theorem deriv_gate_time_constant_wrt_second_ratio (p1 p2 x1 x2 gs bS : ℝ) (hp1 : 0 < p1) (hp2 : 0 < p2) (hx1 : 0 < x1) (hx2 : 0 < x2)
    (hgs : 0 < gs) (hne : p1 - p2 ≠ 0)
    (ebS : bS = ((p2 - gs) * x2 - (p1 - gs) * x1) / (p1 - p2)) :
    deriv (fun p2 ↦ p1 * (((p2 - gs) * x2 - (p1 - gs) * x1) / (p1 - p2)) + (p1 - gs) * x1) p2 = p1 * (x2 + bS) / (p1 - p2) := by
  subst ebS
  have hder : HasDerivAt (fun p2 ↦ p1 * (((p2 - gs) * x2 - (p1 - gs) * x1) / (p1 - p2)) + (p1 - gs) * x1) _ p2 :=
    ((((((hasDerivAt_id' _).sub_const gs).mul_const x2).sub_const ((p1 - gs) * x1)).fun_div ((hasDerivAt_id' _).const_sub p1) hne).const_mul p1).add_const ((p1 - gs) * x1)
  rw [hder.deriv]
  field_simp
  ring

/-- The inferred time constant aS of the gate capacitance changes with the static ratio gs at the rate −(p1·x2 − p2·x1)/(p1 − p2). -/
theorem deriv_gate_time_constant_wrt_static_ratio (p1 p2 x1 x2 gs : ℝ) (hp1 : 0 < p1) (hp2 : 0 < p2) (hx1 : 0 < x1) (hx2 : 0 < x2)
    (hgs : 0 < gs) (hne : p1 - p2 ≠ 0) :
    deriv (fun gs ↦ p1 * (((p2 - gs) * x2 - (p1 - gs) * x1) / (p1 - p2)) + (p1 - gs) * x1) gs = (-(p1 * x2 - p2 * x1)) / (p1 - p2) := by
  have hder : HasDerivAt (fun gs ↦ p1 * (((p2 - gs) * x2 - (p1 - gs) * x1) / (p1 - p2)) + (p1 - gs) * x1) _ gs :=
    ((((((hasDerivAt_id' _).const_sub p2).mul_const x2).fun_sub (((hasDerivAt_id' _).const_sub p1).mul_const x1)).div_const (p1 - p2)).const_mul p1).fun_add (((hasDerivAt_id' _).const_sub p1).mul_const x1)
  rw [hder.deriv]
  field_simp
  ring

/-- This gives the derivative of the inferred capacitance ratio kS with respect to the static ratio gs. It combines the changes of both time constants, aS and bS. -/
theorem deriv_capacitance_ratio_wrt_static_ratio (p1 p2 x1 x2 gs bS aS kS : ℝ) (hp1 : 0 < p1) (hp2 : 0 < p2) (hx1 : 0 < x1) (hx2 : 0 < x2)
    (hgs : 0 < gs) (hne : p1 - p2 ≠ 0) (hne1 : bS ≠ 0)
    (hne2 : ((p2 - gs) * x2 - (p1 - gs) * x1) / (p1 - p2) ≠ 0) (hne3 : bS * (p1 - p2) ≠ 0)
    (ebS : bS = ((p2 - gs) * x2 - (p1 - gs) * x1) / (p1 - p2))
    (eaS : aS = p1 * bS + (p1 - gs) * x1) (ekS : kS = aS / bS) :
    deriv (fun gs ↦ (p1 * (((p2 - gs) * x2 - (p1 - gs) * x1) / (p1 - p2)) + (p1 - gs) * x1) / (((p2 - gs) * x2 - (p1 - gs) * x1) / (p1 - p2))) gs = (kS * (x2 - x1) - (p1 * x2 - p2 * x1)) / (bS * (p1 - p2)) := by
  subst ekS eaS ebS
  have hder : HasDerivAt (fun gs ↦ (p1 * (((p2 - gs) * x2 - (p1 - gs) * x1) / (p1 - p2)) + (p1 - gs) * x1) / (((p2 - gs) * x2 - (p1 - gs) * x1) / (p1 - p2))) _ gs :=
    (((((((hasDerivAt_id' _).const_sub p2).mul_const x2).fun_sub (((hasDerivAt_id' _).const_sub p1).mul_const x1)).div_const (p1 - p2)).const_mul p1).fun_add (((hasDerivAt_id' _).const_sub p1).mul_const x1)).fun_div (((((hasDerivAt_id' _).const_sub p2).mul_const x2).fun_sub (((hasDerivAt_id' _).const_sub p1).mul_const x1)).div_const (p1 - p2)) hne2
  rw [hder.deriv]
  grind

/-- The inferred threshold step changes with the first measured ratio p1 at the rate −(x1 + bS)·(p2 − 1)/((p1 − p2)·(1 − gs)). -/
theorem deriv_threshold_step_wrt_first_ratio (p1 p2 x1 x2 gs bS : ℝ) (hp1 : 0 < p1) (hp2 : 0 < p2) (hx1 : 0 < x1) (hx2 : 0 < x2)
    (hgs : 0 < gs) (hne : p1 - p2 ≠ 0) (hne1 : 1 - gs ≠ 0) (hne2 : (p1 - p2) * (1 - gs) ≠ 0)
    (ebS : bS = ((p2 - gs) * x2 - (p1 - gs) * x1) / (p1 - p2)) :
    deriv (fun p1 ↦ (p1 * (((p2 - gs) * x2 - (p1 - gs) * x1) / (p1 - p2)) + (p1 - gs) * x1 - ((p2 - gs) * x2 - (p1 - gs) * x1) / (p1 - p2)) / (1 - gs)) p1 = (-(x1 + bS)) * (p2 - 1) / ((p1 - p2) * (1 - gs)) := by
  subst ebS
  have hder : HasDerivAt (fun p1 ↦ (p1 * (((p2 - gs) * x2 - (p1 - gs) * x1) / (p1 - p2)) + (p1 - gs) * x1 - ((p2 - gs) * x2 - (p1 - gs) * x1) / (p1 - p2)) / (1 - gs)) _ p1 :=
    ((((hasDerivAt_id' _).fun_mul (((((hasDerivAt_id' _).sub_const gs).mul_const x1).const_sub ((p2 - gs) * x2)).fun_div ((hasDerivAt_id' _).sub_const p2) hne)).fun_add (((hasDerivAt_id' _).sub_const gs).mul_const x1)).fun_sub (((((hasDerivAt_id' _).sub_const gs).mul_const x1).const_sub ((p2 - gs) * x2)).fun_div ((hasDerivAt_id' _).sub_const p2) hne)).div_const (1 - gs)
  rw [hder.deriv]
  field_simp
  ring

/-- The inferred threshold step changes with the second measured ratio p2 at the rate (x2 + bS)·(p1 − 1)/((p1 − p2)·(1 − gs)). -/
theorem deriv_threshold_step_wrt_second_ratio (p1 p2 x1 x2 gs bS : ℝ) (hp1 : 0 < p1) (hp2 : 0 < p2) (hx1 : 0 < x1) (hx2 : 0 < x2)
    (hgs : 0 < gs) (hne : p1 - p2 ≠ 0) (hne1 : 1 - gs ≠ 0) (hne2 : (p1 - p2) * (1 - gs) ≠ 0)
    (ebS : bS = ((p2 - gs) * x2 - (p1 - gs) * x1) / (p1 - p2)) :
    deriv (fun p2 ↦ (p1 * (((p2 - gs) * x2 - (p1 - gs) * x1) / (p1 - p2)) + (p1 - gs) * x1 - ((p2 - gs) * x2 - (p1 - gs) * x1) / (p1 - p2)) / (1 - gs)) p2 = (x2 + bS) * (p1 - 1) / ((p1 - p2) * (1 - gs)) := by
  subst ebS
  have hder : HasDerivAt (fun p2 ↦ (p1 * (((p2 - gs) * x2 - (p1 - gs) * x1) / (p1 - p2)) + (p1 - gs) * x1 - ((p2 - gs) * x2 - (p1 - gs) * x1) / (p1 - p2)) / (1 - gs)) _ p2 :=
    ((((((((hasDerivAt_id' _).sub_const gs).mul_const x2).sub_const ((p1 - gs) * x1)).fun_div ((hasDerivAt_id' _).const_sub p1) hne).const_mul p1).add_const ((p1 - gs) * x1)).fun_sub (((((hasDerivAt_id' _).sub_const gs).mul_const x2).sub_const ((p1 - gs) * x1)).fun_div ((hasDerivAt_id' _).const_sub p1) hne)).div_const (1 - gs)
  rw [hder.deriv]
  field_simp
  ring

/-- When only the fraction ws of each change is accepted, the derivative of the next voltage with respect to the present iterate v is 1 − ws·(1 + rs). -/
theorem deriv_relaxed_next_voltage (dt v vo Vs Gs Cs Ls Rs ws rs : ℝ) (hdt : 0 < dt) (hv : 0 < v) (hvo : 0 < vo)
    (hVs : 0 < Vs) (hGs : 0 < Gs) (hCs : 0 < Cs) (hLs : 0 < Ls) (hRs : 0 < Rs) (hws : 0 < ws)
    (ers : rs = Rs * (Gs * dt + Cs) / (dt + Rs * Ls)) :
    deriv (fun v ↦ (1 - ws) * v + ws * ((Vs / Rs + Ls * vo / dt - (Gs * v + Cs * (v - vo) / dt)) / (1 / Rs + Ls / dt))) v = 1 - ws * (1 + rs) := by
  subst ers
  have hder : HasDerivAt (fun v ↦ (1 - ws) * v + ws * ((Vs / Rs + Ls * vo / dt - (Gs * v + Cs * (v - vo) / dt)) / (1 / Rs + Ls / dt))) _ v :=
    ((hasDerivAt_id' _).const_mul (1 - ws)).fun_add ((((((hasDerivAt_id' _).const_mul Gs).fun_add ((((hasDerivAt_id' _).sub_const vo).const_mul Cs).div_const dt)).const_sub (Vs / Rs + Ls * vo / dt)).div_const (1 / Rs + Ls / dt)).const_mul ws)
  rw [hder.deriv]
  field_simp
  ring

end ErrorFactorAndParameterSensitivitiesOf
